import Mathlib

/-!
# Effective charges and orbital g-factor of a two-body atom

An electron (mass m1, charge −e, e > 0) is bound to a point partner (mass m2, charge Zc·e). Both move nonrelativistically in a classical long-wavelength field with magnetic part B. Mt = m1 + m2 is the total mass and mr = m1·m2/Mt the reduced mass. With mass centre R and separation r (electron minus partner), the particles sit at R + s1·r and R + s2·r, where s1 = m2/Mt and s2 = −m1/Mt. The real numbers k1 and k2 stand for their kinetic momenta along one Cartesian axis.

In the multipolar Hamiltonian, Qa and Qb are the effective dipole and quadrupole charges in units of e; the electric dipole is e·Qa·r. gLs is the orbital g-factor: the orbital magnetic moment is −gLs·μB·L/ħ, with μB = eħ/(2·m1) and L the internal orbital angular momentum. The theorems are algebraic identities for these quantities.
-/

open Real

namespace EffectiveChargesAndOrbitalGFactor

/-- Along one axis, the sum of the two particles' kinetic energies equals the kinetic energy of the total momentum k1 + k2 with mass Mt plus that of the relative momentum s1·k1 + s2·k2 with mass mr. -/
theorem kinetic_energy_splits_into_mass_centre_and_relative_parts (k1 k2 m1 m2 Mt mr s1 s2 : ℝ) (hm1 : 0 < m1) (hm2 : 0 < m2) (eMt : Mt = m1 + m2)
    (emr : mr = m1 * m2 / Mt) (es1 : s1 = m2 / Mt) (es2 : s2 = (-m1) / Mt) :
    (k1 + k2) ^ 2 / (2 * Mt) + (s1 * k1 + s2 * k2) ^ 2 / (2 * mr) = k1 ^ 2 / (2 * m1) + k2 ^ 2 / (2 * m2) := by
  subst es2 es1 emr eMt
  field_simp
  ring

/-- The charges −1 and Zc (in units of e), weighted by s1 and s2, sum to the dipole charge Qa = −[1 + (Zc − 1)·m1/Mt]. -/
theorem dipole_charge_closed_form (m1 m2 Zc Mt Qa s1 s2 : ℝ) (hm1 : 0 < m1) (hm2 : 0 < m2) (hZc : 0 < Zc)
    (eMt : Mt = m1 + m2) (eQa : Qa = -(1 + (Zc - 1) * m1 / Mt)) (es1 : s1 = m2 / Mt)
    (es2 : s2 = (-m1) / Mt) :
    (-s1) + Zc * s2 = Qa := by
  subst es2 es1 eQa eMt
  field_simp
  ring

/-- The charges −1 and Zc (in units of e), weighted by s1² and s2², sum to the quadrupole charge Qb = −(m2² − Zc·m1²)/Mt². -/
theorem quadrupole_charge_closed_form (m1 m2 Zc Mt Qb s1 s2 : ℝ) (hm1 : 0 < m1) (hm2 : 0 < m2) (hZc : 0 < Zc)
    (eMt : Mt = m1 + m2) (eQb : Qb = (-(m2 ^ 2 - Zc * m1 ^ 2)) / Mt ^ 2) (es1 : s1 = m2 / Mt)
    (es2 : s2 = (-m1) / Mt) :
    (-s1 ^ 2) + Zc * s2 ^ 2 = Qb := by
  subst es2 es1 eQb eMt
  field_simp
  ring

/-- The orbital g-factor (m1/mr)·(s1² − Zc·s2²) equals (m2² − Zc·m1²)/(m2·Mt). -/
theorem orbital_g_factor_closed_form (m1 m2 Zc Mt gLs mr s1 s2 : ℝ) (hm1 : 0 < m1) (hm2 : 0 < m2) (hZc : 0 < Zc)
    (eMt : Mt = m1 + m2) (egLs : gLs = (m2 ^ 2 - Zc * m1 ^ 2) / (m2 * Mt))
    (emr : mr = m1 * m2 / Mt) (es1 : s1 = m2 / Mt) (es2 : s2 = (-m1) / Mt) :
    m1 / mr * (s1 ^ 2 - Zc * s2 ^ 2) = gLs := by
  subst es2 es1 emr egLs eMt
  field_simp

/-- For a neutral atom (Zc = 1), the orbital g-factor reduces to 1 − m1/m2. -/
theorem orbital_g_factor_of_neutral_atom (m1 m2 : ℝ) (hm1 : 0 < m1) (hm2 : 0 < m2) :
    (m2 ^ 2 - 1 * m1 ^ 2) / (m2 * (m1 + m2)) = 1 - m1 / m2 := by
  field_simp
  ring

/-- For a neutral atom (Zc = 1), the two coefficients of e²·(r × B)², namely Qa²/(2·Mt) and Qb²/(8·mr), here written out in the masses, add up to 1/(8·mr). -/
theorem diamagnetic_coefficients_combine_for_neutral_atom (m1 m2 Mt mr : ℝ) (hm1 : 0 < m1) (hm2 : 0 < m2) (eMt : Mt = m1 + m2)
    (emr : mr = m1 * m2 / Mt) :
    (-(1 + (1 - 1) * m1 / (m1 + m2))) ^ 2 / (2 * (m1 + m2)) + ((-(m2 ^ 2 - 1 * m1 ^ 2)) / (m1 + m2) ^ 2) ^ 2 / (8 * (m1 * m2 / (m1 + m2))) = 1 / (8 * mr) := by
  subst emr eMt
  field_simp
  ring

/-- When the partner has the electron's mass, the orbital g-factor reduces to (1 − Zc)/2. -/
theorem orbital_g_factor_at_equal_masses (m1 Zc : ℝ) (hm1 : 0 < m1) (hZc : 0 < Zc) :
    (m1 ^ 2 - Zc * m1 ^ 2) / (m1 * (m1 + m1)) = (1 - Zc) / 2 := by
  field_simp
  ring

end EffectiveChargesAndOrbitalGFactor
